import Mathlib

/-!
# Heat spreading in a film on a resistive support: insulated edges and the profile across the thickness

A film of thickness dd and in-plane conductivity kk lies on a support of area resistance RR, which draws the flux (temperature rise)/RR. The state is steady, Fourier's law holds with constant parameters, and the top face exchanges only the source's heat.

First, the temperature is uniform in depth. A line source delivers power QQ per unit length midway between insulated edges, each at distance LL. lamS = √(kk·dd·RR) is the spreading length, and pk0 = (QQ/2)√(RR/(kk·dd)) is the peak rise of an infinitely wide film.

Second, the temperature varies with depth, and the cross-plane conductivity is kzs. A Fourier mode of in-plane wavenumber q, with mu = q√(kk/kzs), has a temperature profile proportional to cosh(mu·x) + sinh(mu·x)/(kzs·mu·RR). Here x, the variable of differentiation, is the height above the underside. Zl is the mode's ratio of temperature rise to incoming flux at the top face.
-/

open Real

namespace HeatSpreadingInAFilmOn

/-- The temperature profile of a film with insulated edges, evaluated at the line source, is (QQ/2)√(RR/(kk·dd))·cosh(LL/lamS)/sinh(LL/lamS). This equals the wide-film peak pk0 divided by tanh(LL/lamS). -/
theorem peak_with_insulated_edges_eq_wide_film_peak_div_tanh (kk dd RR QQ LL lamS pk0 : ℝ) (hkk : 0 < kk) (hdd : 0 < dd) (hRR : 0 < RR) (hQQ : 0 < QQ)
    (hLL : 0 < LL) (elamS : lamS = √(kk * dd * RR)) (epk0 : pk0 = QQ / 2 * √(RR / (kk * dd))) :
    QQ / 2 * √(RR / (kk * dd)) * cosh ((LL - 0) / √(kk * dd * RR)) / sinh (LL / √(kk * dd * RR)) = pk0 / tanh (LL / lamS) := by
  subst epk0 elamS
  simp only [Real.sinh_eq, Real.cosh_eq, Real.tanh_eq_sinh_div_cosh]
  field_simp
  ring

/-- The profile cosh(mu·x) + sinh(mu·x)/(kzs·mu·RR) meets the boundary condition at the underside: at x = 0 the downward flux, kzs times its derivative with respect to height, equals its value divided by RR. -/
theorem depth_profile_satisfies_support_boundary_condition (RR mu kzs : ℝ) (hRR : 0 < RR) (hmu : 0 < mu) (hkzs : 0 < kzs) :
    kzs * deriv (fun x ↦ cosh (mu * x) + sinh (mu * x) / (kzs * mu * RR)) 0 = (cosh (mu * 0) + sinh (mu * 0) / (kzs * mu * RR)) / RR := by
  have hder : HasDerivAt (fun x ↦ cosh (mu * x) + sinh (mu * x) / (kzs * mu * RR)) _ 0 :=
    ((hasDerivAt_id' _).const_mul mu).cosh.fun_add (((hasDerivAt_id' _).const_mul mu).sinh.div_const (kzs * mu * RR))
  rw [hder.deriv]
  simp only [Real.sinh_eq, Real.cosh_eq, Real.tanh_eq_sinh_div_cosh]
  field_simp
  ring

/-- At the top face x = dd, the profile cosh(mu·x) + sinh(mu·x)/(kzs·mu·RR) divided by its downward flux, assumed nonzero, equals Zl = [RR + tanh(mu·dd)/(kzs·mu)]/[1 + RR·kzs·mu·tanh(mu·dd)]. -/
theorem temperature_to_flux_ratio_at_top_face (dd RR mu kzs Zl : ℝ) (hdd : 0 < dd) (hRR : 0 < RR) (hmu : 0 < mu) (hkzs : 0 < kzs)
    (hne : kzs * deriv (fun x ↦ cosh (mu * x) + sinh (mu * x) / (kzs * mu * RR)) dd ≠ 0)
    (eZl : Zl = (RR + tanh (mu * dd) / (kzs * mu)) / (1 + RR * kzs * mu * tanh (mu * dd))) :
    (cosh (mu * dd) + sinh (mu * dd) / (kzs * mu * RR)) / (kzs * deriv (fun x ↦ cosh (mu * x) + sinh (mu * x) / (kzs * mu * RR)) dd) = Zl := by
  subst eZl
  have hder : HasDerivAt (fun x ↦ cosh (mu * x) + sinh (mu * x) / (kzs * mu * RR)) _ dd :=
    ((hasDerivAt_id' _).const_mul mu).cosh.fun_add (((hasDerivAt_id' _).const_mul mu).sinh.div_const (kzs * mu * RR))
  rw [hder.deriv]
  simp only [Real.sinh_eq, Real.cosh_eq, Real.tanh_eq_sinh_div_cosh]
  field_simp
  ring

end HeatSpreadingInAFilmOn
